import Mathlib

/-!
# Heat flow and pressure response of a diffuse glow column

A long cylindrical gas discharge of radius R loses heat by radial conduction, with constant conductivity κ, to a wall at temperature T_w. The heating per volume is G·exp(T/θ), with G constant and θ proportional to the pressure at fixed field.

In the steady profile, x = r/R is the scaled radius and (T − T_w)/θ = 2 log((1 + b)/(1 + b x²)), where b > 0 is an integration constant. The symbol qf is the heat flow through the circle of radius r, per length of column, divided by 2πκθ.

For a change of pressure at fixed field, z is the pressure divided by its starting value, and A is T_w/θ at the starting pressure. The heating parameter δ = G R² exp(T_w/θ)/(κθ) is then a constant times exp(A/z)/z.
-/

open Real

namespace HeatFlowAndPressureResponseOf

/-- For the temperature profile with constant b, minus x times the derivative of the scaled temperature with respect to x equals the scaled heat flow 4bx²/(1 + bx²). -/
theorem scaled_heat_flow_of_temperature_profile (x b qf : ℝ) (hx : 0 < x) (hb : 0 < b) (eqf : qf = 4 * b * x ^ 2 / (1 + b * x ^ 2)) :
    (-x) * deriv (fun x ↦ 2 * log ((1 + b) / (1 + b * x ^ 2))) x = qf := by
  subst eqf
  have hder : HasDerivAt (fun x ↦ 2 * log ((1 + b) / (1 + b * x ^ 2))) _ x :=
    (((hasDerivAt_const _ (1 + b)).fun_div ((((hasDerivAt_id' _).fun_pow 2).const_mul b).const_add 1) (by positivity)).log (by positivity)).const_mul 2
  rw [hder.deriv]
  field_simp
  ring

/-- At the starting pressure, the derivative of log(exp(A/z)/z), which is log δ up to an additive constant, with respect to the relative pressure z is −(1 + A). -/
theorem log_heating_parameter_deriv_at_starting_pressure (A : ℝ) (hA : 0 < A) :
    deriv (fun z ↦ log (exp (A / z) / z)) 1 = -(1 + A) := by
  have hder : HasDerivAt (fun z ↦ log (exp (A / z) / z)) _ 1 :=
    (((hasDerivAt_const _ A).fun_div (hasDerivAt_id' _) (by positivity)).exp.fun_div (hasDerivAt_id' _) (by positivity)).log (by positivity)
  rw [hder.deriv]
  field_simp
  ring

end HeatFlowAndPressureResponseOf
